import Mathlib

/-!
# Two derivatives for the diffraction orders of a line grating with an edge layer

A plane wave falls at normal incidence on an opaque line grating of pitch p with one opening of width w per period. The ideal field is 1 in the opening and 0 elsewhere, so diffraction order n ≠ 0 has the amplitude sin(πnw/p)/(πn). In the theorems, n is any positive real number. Moving each edge outward by a real length s changes the width to w + 2s.

A thin layer at each edge, whose amplitude integrates across its width to a complex length b, adds (2b/p)·cos(πnw/p) to order n. To first order in b, the phase of order 1 relative to order 0 is then (2π·Im b/p)·(u cos u − sin u)/(u sin u), where u = πw/p is π times the duty ratio.
-/

open Real

namespace TwoDerivativesForTheDiffractionOrders

/-- For positive w, p and n, the ideal amplitude of order n for an opening of width w + 2s has the derivative (2/p)·cos(πnw/p) with respect to the edge displacement s at s = 0. -/
theorem order_amplitude_deriv_wrt_edge_displacement (w p n : ℝ) (hw : 0 < w) (hp : 0 < p) (hn : 0 < n) :
    deriv (fun s ↦ sin (π * n * (w + 2 * s) / p) / (π * n)) 0 = 2 / p * cos (π * n * w / p) := by
  have hder : HasDerivAt (fun s ↦ sin (π * n * (w + 2 * s) / p) / (π * n)) _ 0 :=
    (((((hasDerivAt_id' _).const_mul 2).const_add w).const_mul (π * n)).div_const p).sin.div_const (π * n)
  rw [hder.deriv]
  field_simp
  ring

/-- For u > 0, the numerator u cos u − sin u in the phase between orders 1 and 0 has the derivative −u sin u with respect to u. -/
theorem deriv_of_relative_phase_numerator (u : ℝ) (hu : 0 < u) :
    deriv (fun u ↦ u * cos u - sin u) u = (-u) * sin u := by
  have hder : HasDerivAt (fun u ↦ u * cos u - sin u) _ u :=
    ((hasDerivAt_id' _).fun_mul (hasDerivAt_id' _).cos).fun_sub (hasDerivAt_id' _).sin
  rw [hder.deriv]
  ring

end TwoDerivativesForTheDiffractionOrders
